import Mathlib

/-!
# Piezoelectric bowing of a coherent AlGaN layer on GaN

A wurtzite AlₓGa₁₋ₓN layer lies coherently on unstrained GaN. With a free surface and linear response, its piezoelectric polarisation is P = Ku, with in-plane strain u and K = 2(e₃₁−e₃₃C₁₃/C₃₃).

Suffixes a and b denote GaN and AlN: Ka, Kb are K; aa, ab in-plane lattice constants; ea, eb and fa, fb piezoelectric constants e₃₁ and e₃₃; sa, sb and ta, tb elastic constants C₁₃ and C₃₃. The misfit is et = aa/ab−1. The contrast (Kb−Ka)/Ka is k (−k in the negative-contrast theorem). Inside derivatives y is the composition; elsewhere y = 1−x.

Taking u = et·x and K linear in x gives the polarisation Pq. Taking instead the lattice, piezoelectric and elastic constants linear gives coefficient Kc, polarisation Pf and bowing bs, with g = tb/ta−1 and L = Ls = 2(sb/tb−sa/ta)(fb−fa−g·fa).

The positivity hypotheses on Ka, Kb, ea, eb and g are restrictions, not physical premises.
-/

open Real

namespace PiezoelectricBowingOfACoherentAlgan

/-- The product of a linear strain and a linear coefficient equals the chord x·et·Kb minus b·x(1 − x), with bowing parameter b = et·(Kb − Ka). -/
theorem polarisation_eq_chord_minus_bowing (x et Ka Kb Pq : ℝ) (hx : 0 < x) (het : 0 < et) (hKa : 0 < Ka) (hKb : 0 < Kb)
    (ePq : Pq = et * x * (Ka + (Kb - Ka) * x)) :
    Pq = x * et * Kb - et * (Kb - Ka) * x * (1 - x) := by
  subst ePq
  ring

/-- With Kb = Ka(1 + k), the quadratic polarisation divided by et·Ka is x(1 + kx). -/
theorem reduced_polarisation_in_terms_of_contrast (x et Ka k : ℝ) (hx : 0 < x) (het : 0 < et) (hKa : 0 < Ka) (hk : 0 < k) :
    et * x * (Ka + (Ka * (1 + k) - Ka) * x) / (et * Ka) = x * (1 + k * x) := by
  field_simp
  ring

/-- For positive contrast k, the local exponent of the reduced polarisation x(1 + kx), that is x times the derivative of its logarithm with respect to x, is 1 + kx/(1 + kx). -/
theorem local_exponent_of_polarisation (x k : ℝ) (hx : 0 < x) (hk : 0 < k) :
    x * deriv (fun x ↦ log (x * (1 + k * x))) x = 1 + k * x / (1 + k * x) := by
  have hder : HasDerivAt (fun x ↦ log (x * (1 + k * x))) _ x :=
    ((hasDerivAt_id' _).fun_mul (((hasDerivAt_id' _).const_mul k).const_add 1)).log (by positivity)
  rw [hder.deriv]
  field_simp

/-- For positive contrast k, the local exponent equals 3/2 at the crossover x = 1/k. -/
theorem local_exponent_at_crossover_eq_three_halves (k : ℝ) (hk : 0 < k) :
    1 / k * deriv (fun y ↦ log (y * (1 + k * y))) (1 / k) = 3 / 2 := by
  have hder : HasDerivAt (fun y ↦ log (y * (1 + k * y))) _ (1 / k) :=
    ((hasDerivAt_id' _).fun_mul (((hasDerivAt_id' _).const_mul k).const_add 1)).log (by positivity)
  rw [hder.deriv]
  field_simp
  ring

/-- In terms of the GaN fraction y = 1 − x, the quadratic polarisation is et·Kb − et·(2Kb − Ka)·y + et·(Kb − Ka)·y². -/
theorem polarisation_expanded_about_aln_end (y et Ka Kb : ℝ) (hy : 0 < y) (het : 0 < et) (hKa : 0 < Ka) (hKb : 0 < Kb) :
    et * (1 - y) * (Ka + (Kb - Ka) * (1 - y)) = et * Kb - et * (2 * Kb - Ka) * y + et * (Kb - Ka) * y ^ 2 := by
  ring

/-- The slope of the quadratic polarisation with respect to x at x = 1 exceeds that at x = 0 by 2·et·(Kb − Ka), twice the bowing parameter. -/
theorem end_slopes_differ_by_twice_bowing (et Ka Kb : ℝ) (het : 0 < et) (hKa : 0 < Ka) (hKb : 0 < Kb) :
    deriv (fun x ↦ et * x * (Ka + (Kb - Ka) * x)) 1 - deriv (fun x ↦ et * x * (Ka + (Kb - Ka) * x)) 0 = 2 * et * (Kb - Ka) := by
  have hder1 : HasDerivAt (fun x ↦ et * x * (Ka + (Kb - Ka) * x)) _ 1 :=
    ((hasDerivAt_id' _).const_mul et).fun_mul (((hasDerivAt_id' _).const_mul (Kb - Ka)).const_add Ka)
  have hder2 : HasDerivAt (fun x ↦ et * x * (Ka + (Kb - Ka) * x)) _ 0 :=
    ((hasDerivAt_id' _).const_mul et).fun_mul (((hasDerivAt_id' _).const_mul (Kb - Ka)).const_add Ka)
  rw [hder1.deriv, hder2.deriv]
  ring

/-- For positive contrast k, the error of the chord x(1 + k) relative to the reduced polarisation x(1 + kx) is k(1 − x)/(1 + kx). -/
theorem relative_error_of_chord (x k : ℝ) (hx : 0 < x) (hk : 0 < k) :
    (x * (1 + k) - x * (1 + k * x)) / (x * (1 + k * x)) = k * (1 - x) / (1 + k * x) := by
  field_simp
  ring

/-- For negative contrast −k, with k > 0, the reduced polarisation y(1 − ky) has zero derivative at the composition y = 1/(2k). -/
theorem polarisation_stationary_for_negative_contrast (k : ℝ) (hk : 0 < k) :
    1 + deriv (fun y ↦ y * (1 - k * y)) (1 / (2 * k)) = 1 := by
  have hder : HasDerivAt (fun y ↦ y * (1 - k * y)) _ (1 / (2 * k)) :=
    (hasDerivAt_id' _).fun_mul (((hasDerivAt_id' _).const_mul k).const_sub 1)
  rw [hder.deriv]
  field_simp
  ring

/-- If the in-plane lattice constant is a = (1 − x)·aa + x·ab, the strain (aa − a)/a equals et·x/(1 + et·(1 − x)), where et = aa/ab − 1. -/
theorem strain_for_linear_lattice_constant (x aa ab : ℝ) (hx : 0 < x) (haa : 0 < aa) (hab : 0 < ab)
    (hne : (1 - x) * aa + x * ab ≠ 0) (hne1 : 1 + (aa / ab - 1) * (1 - x) ≠ 0) :
    (aa - ((1 - x) * aa + x * ab)) / ((1 - x) * aa + x * ab) = (aa / ab - 1) * x / (1 + (aa / ab - 1) * (1 - x)) := by
  field_simp
  ring

/-- If e₃₁, e₃₃, C₁₃ and C₃₃ are each linear in x, the coefficient Kc minus the linear interpolation of its end values is Ls·x(1 − x)/(1 + gx), where g = tb/ta − 1. -/
theorem coefficient_departure_from_chord_for_linear_constants (x ea eb fa fb sa sb ta tb Kc Ls : ℝ) (hx : 0 < x) (hea : 0 < ea) (heb : 0 < eb)
    (hfa : 0 < fa) (hfb : 0 < fb) (hsa : 0 < sa) (hsb : 0 < sb) (hta : 0 < ta) (htb : 0 < tb)
    (hne : (1 - x) * ta + x * tb ≠ 0) (hne1 : (1 - 0) * ta + 0 * tb ≠ 0)
    (hne2 : (1 - 1) * ta + 1 * tb ≠ 0) (hne3 : 1 + (tb / ta - 1) * x ≠ 0)
    (eKc : Kc = 2 * ((1 - x) * ea + x * eb - ((1 - x) * fa + x * fb) * ((1 - x) * sa + x * sb) / ((1 - x) * ta + x * tb)))
    (eLs : Ls = 2 * (sb / tb - sa / ta) * (fb - fa - (tb / ta - 1) * fa)) :
    Kc - (1 - x) * (2 * ((1 - 0) * ea + 0 * eb - ((1 - 0) * fa + 0 * fb) * ((1 - 0) * sa + 0 * sb) / ((1 - 0) * ta + 0 * tb))) - x * (2 * ((1 - 1) * ea + 1 * eb - ((1 - 1) * fa + 1 * fb) * ((1 - 1) * sa + 1 * sb) / ((1 - 1) * ta + 1 * tb))) = Ls * x * (1 - x) / (1 + (tb / ta - 1) * x) := by
  subst eLs eKc
  grind

/-- The constant Ls equals 2·tb times the product of the differences, AlN minus GaN, of the ratios C₁₃/C₃₃ and e₃₃/C₃₃. -/
theorem correction_constant_factorises_into_ratio_differences (fa fb sa sb ta tb Ls : ℝ) (hfa : 0 < fa) (hfb : 0 < fb) (hsa : 0 < sa) (hsb : 0 < sb)
    (hta : 0 < ta) (htb : 0 < tb)
    (eLs : Ls = 2 * (sb / tb - sa / ta) * (fb - fa - (tb / ta - 1) * fa)) :
    Ls = 2 * tb * (sb / tb - sa / ta) * (fb / tb - fa / ta) := by
  subst eLs
  field_simp
  ring

/-- Let Pf be the product of the corrected strain and the corrected coefficient, here with g and L positive. The chord x·et·Kb minus Pf, divided by x(1 − x) ≠ 0, equals the bowing bs = et·(Kb − Ka + et·Kb − L·x/(1 + gx))/(1 + et·(1 − x)). -/
theorem composition_dependent_bowing_of_corrected_polarisation (x et Ka Kb g L Pf bs : ℝ) (hx : 0 < x) (het : 0 < et) (hKa : 0 < Ka) (hKb : 0 < Kb)
    (hg : 0 < g) (hL : 0 < L) (hne : 1 + et * (1 - x) ≠ 0) (hne1 : x * (1 - x) ≠ 0)
    (ePf : Pf = et * x / (1 + et * (1 - x)) * (Ka + (Kb - Ka) * x + L * x * (1 - x) / (1 + g * x)))
    (ebs : bs = et * (Kb - Ka + et * Kb - L * x / (1 + g * x)) / (1 + et * (1 - x))) :
    (x * et * Kb - Pf) / (x * (1 - x)) = bs := by
  subst ebs ePf
  grind

end PiezoelectricBowingOfACoherentAlgan
